import Mathlib

/-!
# Planar undulator: magnetic field, fundamental wavelength and a quotient-rule identity

An electron crosses a planar undulator of period L along the z axis; x is horizontal, y is vertical, and q = 2π/L. The magnetic field is B_x = 0, B_y = B₀ cosh(qy) sin(qz), B_z = B₀ sinh(qy) cos(qz). The electron has velocity cβ and advances one period in the time T; b = L/(cT) is its drift velocity in units of c. Its radiation is treated classically and observed far away along the fixed unit vector n, at the angle u to the z axis.

In the quotient-rule identity, w is the electron's emission time in dimensionless units, bx stands for β_x and nb stands for n·β. That identity is stated for the sample functions bx = cos(w)/3 and nb = cos(u) sin(w)/4, which do not describe the undulator orbit.
-/

open Real

namespace PlanarUndulatorMagneticFieldFundamentalWavelength

/-- For positive y, z and q, the derivative of B_z/B₀ = sinh(qy) cos(qz) with respect to y equals the derivative of B_y/B₀ = cosh(qy) sin(qz) with respect to z. That is, the x component of the curl of the field vanishes there. -/
theorem undulator_field_curl_x_component_vanishes (y z q : ℝ) (hy : 0 < y) (hz : 0 < z) (hq : 0 < q) :
    deriv (fun y ↦ sinh (q * y) * cos (q * z)) y = deriv (fun z ↦ cosh (q * y) * sin (q * z)) z := by
  have hder1 : HasDerivAt (fun y ↦ sinh (q * y) * cos (q * z)) _ y :=
    ((hasDerivAt_id' _).const_mul q).sinh.mul_const (cos (q * z))
  have hder2 : HasDerivAt (fun z ↦ cosh (q * y) * sin (q * z)) _ z :=
    ((hasDerivAt_id' _).const_mul q).sin.const_mul (cosh (q * y))
  rw [hder1.deriv, hder2.deriv]
  ring

/-- For positive L, b and u, the Doppler expression (L/b)(1 − b cos u) for the fundamental wavelength equals the resonance expression L(1/b − cos u). -/
theorem doppler_wavelength_eq_resonance_wavelength (u L b : ℝ) (hu : 0 < u) (hL : 0 < L) (hb : 0 < b) :
    L / b * (1 - b * cos u) = L * (1 / b - cos u) := by
  field_simp

/-- For the sample functions bx = cos(w)/3 and nb = cos(u) sin(w)/4, with w and u positive and nb ≠ 1, the derivative of bx/(1 − nb) with respect to the emission time w is [bx · d(nb)/dw + (1 − nb) · d(bx)/dw]/(1 − nb)². -/
theorem quotient_rule_in_emission_time_for_sample_velocity (w u bx nb : ℝ) (hw : 0 < w) (hu : 0 < u) (hne : 1 - cos u * sin w / 4 ≠ 0)
    (hne1 : (1 - nb) ^ 2 ≠ 0) (ebx : bx = cos w / 3) (enb : nb = cos u * sin w / 4) :
    deriv (fun w ↦ cos w / 3 / (1 - cos u * sin w / 4)) w = (bx * deriv (fun w ↦ cos u * sin w / 4) w + deriv (fun w ↦ cos w / 3) w * (1 - nb)) / (1 - nb) ^ 2 := by
  subst enb ebx
  have hder1 : HasDerivAt (fun w ↦ cos w / 3 / (1 - cos u * sin w / 4)) _ w :=
    ((hasDerivAt_id' _).cos.div_const 3).fun_div ((((hasDerivAt_id' _).sin.const_mul (cos u)).div_const 4).const_sub 1) hne
  have hder2 : HasDerivAt (fun w ↦ cos u * sin w / 4) _ w :=
    ((hasDerivAt_id' _).sin.const_mul (cos u)).div_const 4
  have hder3 : HasDerivAt (fun w ↦ cos w / 3) _ w :=
    (hasDerivAt_id' _).cos.div_const 3
  rw [hder1.deriv, hder2.deriv, hder3.deriv]
  ring

end PlanarUndulatorMagneticFieldFundamentalWavelength
